import Mathlib

/-!
# Two-pad grating overlay: the linear estimate under cubic response, unequal slopes and offset

Two pads each carry one grating above another. The upper grating is shifted by ee + dd on the first pad and by ee − dd on the second, where ee is the overlay error and dd the programmed shift. Each pad gives a reading A₊ or A₋ of the asymmetry, the power of diffraction order +1 minus that of order −1, divided by the incident power. The linear estimate of the overlay error is dd·(A₊ + A₋)/(A₊ − A₋).

Three response models are inserted, with all parameters positive and A₊ − A₋ ≠ 0:

• Cubic: reading ∝ s + kk·s³ at total shift s; cub names the resulting expression.
• Unequal slopes: the slopes are 1 + gg on the first pad and 1 − gg on the second, in units of their mean.
• Offset: reading = kk·s + cc, where kk is now the common slope and cc a constant offset.
-/

open Real

namespace TwoPadGratingOverlayTheLinear

/-- For asymmetries proportional to s + κs³ at total shift s, the linear estimate of the overlay error e with programmed shifts ±d equals d·(e + κ(e³ + 3ed²))/(d + κ(d³ + 3e²d)). Here κ is kk. -/
theorem linear_overlay_estimate_for_cubic_response (ee dd kk cub : ℝ) (hee : 0 < ee) (hdd : 0 < dd) (hkk : 0 < kk)
    (hne : ee + dd + kk * (ee + dd) ^ 3 - (ee - dd) - kk * (ee - dd) ^ 3 ≠ 0)
    (ecub : cub = dd * (ee + kk * (ee ^ 3 + 3 * ee * dd ^ 2)) / (dd + kk * (dd ^ 3 + 3 * ee ^ 2 * dd))) :
    dd * (ee + dd + kk * (ee + dd) ^ 3 + (ee - dd) + kk * (ee - dd) ^ 3) / (ee + dd + kk * (ee + dd) ^ 3 - (ee - dd) - kk * (ee - dd) ^ 3) = cub := by
  subst ecub
  grind

/-- If the asymmetry is linear in the shift with relative slopes 1 + g and 1 − g on the two pads, the linear estimate of the overlay error e equals d·(e + gd)/(d + ge). -/
theorem linear_overlay_estimate_for_unequal_slopes (ee dd gg : ℝ) (hee : 0 < ee) (hdd : 0 < dd) (hgg : 0 < gg)
    (hne : (1 + gg) * (ee + dd) - (1 - gg) * (ee - dd) ≠ 0) :
    dd * ((1 + gg) * (ee + dd) + (1 - gg) * (ee - dd)) / ((1 + gg) * (ee + dd) - (1 - gg) * (ee - dd)) = dd * (ee + gg * dd) / (dd + gg * ee) := by
  field_simp
  ring

/-- If both pads have the same slope and the same constant offset in their asymmetry, the linear estimate equals the overlay error plus the offset divided by the slope. -/
theorem linear_overlay_estimate_with_common_offset (ee dd kk cc : ℝ) (hee : 0 < ee) (hdd : 0 < dd) (hkk : 0 < kk) (hcc : 0 < cc)
    (hne : kk * (ee + dd) - kk * (ee - dd) ≠ 0) :
    dd * (kk * (ee + dd) + cc + kk * (ee - dd) + cc) / (kk * (ee + dd) - kk * (ee - dd)) = ee + cc / kk := by
  grind

end TwoPadGratingOverlayTheLinear
